import Mathlib

/-!
# Length of a metal segment between two cuts

Two cuts sever a straight metal line, cut 1 on the left and cut 2 on the right. The segment length is the signed distance from the right edge of cut 1 to the left edge of cut 2. Each cut's centre is its nominal centre (X1, X2) plus its mask's overlay error along the line and its local placement error (p1, p2). Each full width is the nominal width W plus its mask's common width error (gA, gB) and its local width error (l1, l2). Cut 1 is on mask A; cut 2 is on mask A or B. The overlay errors oA and oB are measured from a common reference layer; dd is the error of aligning mask B to the pattern of mask A. E1 and E2 are the segment's left and right ends, Lone and Ltwo its lengths for one and two masks.
-/

open Real

namespace LengthOfAMetalSegmentBetween

/-- With both cuts on mask A, the segment length is the nominal length X2 − X1 − W plus p2 − p1, minus half the sum of the local width errors and minus the full common width error gA. The overlay error oA cancels. -/
theorem segment_length_one_mask (X1 X2 W p1 p2 l1 l2 gA oA Lone : ℝ)
    (eLone : Lone = X2 + oA + p2 - (W + gA + l2) / 2 - (X1 + oA + p1 + (W + gA + l1) / 2)) :
    Lone = X2 - X1 - W + p2 - p1 - (l1 + l2) / 2 - gA := by
  subst eLone
  ring

/-- With cut 1 on mask A and cut 2 on mask B, the segment length differs from its nominal value X2 − X1 − W by p2 − p1 + oB − oA, minus half the sum of the local width errors and half the sum of the two common width errors. -/
theorem segment_length_two_masks (X1 X2 W p1 p2 l1 l2 gA gB oA oB E1 E2 Ltwo : ℝ)
    (eE1 : E1 = X1 + oA + p1 + (W + gA + l1) / 2)
    (eE2 : E2 = X2 + oB + p2 - (W + gB + l2) / 2) (eLtwo : Ltwo = E2 - E1) :
    Ltwo = X2 - X1 - W + p2 - p1 + oB - oA - (l1 + l2) / 2 - (gA + gB) / 2 := by
  subst eLtwo eE2 eE1
  ring

/-- If the overlay error of mask B is oA + dd, then oA cancels from the segment length and the alignment error dd enters with coefficient +1. -/
theorem segment_length_mask_b_aligned_to_mask_a (X1 X2 W p1 p2 l1 l2 gA gB oA dd : ℝ) :
    X2 + (oA + dd) + p2 - (W + gB + l2) / 2 - (X1 + oA + p1 + (W + gA + l1) / 2) = X2 - X1 - W + p2 - p1 + dd - (l1 + l2) / 2 - (gA + gB) / 2 := by
  ring

end LengthOfAMetalSegmentBetween
